import Mathlib

/-!
# Interface charges and flat-band voltage of a bilayer gate stack

A gate stack on silicon consists of SiO₂ and an upper oxide, with a sheet charge per area q1 at the Si/SiO₂ interface and q2 between the oxides. ep is the permittivity of SiO₂. Thicknesses are equivalent oxide thicknesses (EOT), that is, thicknesses of SiO₂ with the same capacitance per area. For SiO₂ and upper oxide they are o1 and o2 in a general stack, y1 and y2 in the reference stack. The flat-band voltage is taken as Sv − (q1·(o1 + o2) + q2·o2)/ep. Here Sv is the work function of the gate minus that of the silicon, divided by the elementary charge, plus the total potential rise towards the gate from interface dipoles. Vs is the flat-band voltage of the reference stack, VsB that with the SiO₂ thicker by da, and VsC that with the upper oxide's EOT larger by db. Charges and Sv are the same in these stacks.
-/

open Real

namespace InterfaceChargesAndFlatBandVoltage

/-- The flat-band voltage is a linear function of the two EOTs. Its slope is −q1/ep for the SiO₂ and −(q1 + q2)/ep for the upper oxide. -/
theorem flat_band_voltage_linear_in_layer_thicknesses (ep q1 q2 Sv o1 o2 : ℝ) (hep : 0 < ep) :
    Sv - (q1 * (o1 + o2) + q2 * o2) / ep = Sv - q1 * o1 / ep - (q1 + q2) * o2 / ep := by
  ring

/-- The charge per area at the Si/SiO₂ interface is −ep times the change in flat-band voltage per added SiO₂ thickness, with the upper oxide unchanged. -/
theorem silicon_interface_charge_from_sio2_step (y1 y2 ep da q1 q2 Sv Vs VsB : ℝ) (hy1 : 0 < y1) (hy2 : 0 < y2) (hep : 0 < ep)
    (hda : 0 < da) (eVs : Vs = Sv - (q1 * (y1 + y2) + q2 * y2) / ep)
    (eVsB : VsB = Sv - (q1 * (y1 + da + y2) + q2 * y2) / ep) :
    (-ep) * (VsB - Vs) / da = q1 := by
  subst eVsB eVs
  field_simp
  ring

/-- The charge per area between the two oxides is ep times the difference of two slopes: that of the flat-band voltage with SiO₂ thickness minus that with the EOT of the upper oxide. -/
theorem inner_interface_charge_from_slope_difference (y1 y2 ep da db q1 q2 Sv Vs VsB VsC : ℝ) (hy1 : 0 < y1) (hy2 : 0 < y2) (hep : 0 < ep)
    (hda : 0 < da) (hdb : 0 < db) (eVs : Vs = Sv - (q1 * (y1 + y2) + q2 * y2) / ep)
    (eVsB : VsB = Sv - (q1 * (y1 + da + y2) + q2 * y2) / ep)
    (eVsC : VsC = Sv - (q1 * (y1 + (y2 + db)) + q2 * (y2 + db)) / ep) :
    ep * ((VsB - Vs) / da - (VsC - Vs) / db) = q2 := by
  subst eVsC eVsB eVs
  field_simp
  ring

/-- Extrapolating the flat-band voltage linearly from the three stacks to zero thickness of both oxides gives Sv, the sum of the work-function term and the dipole steps. -/
theorem work_function_and_dipole_sum_from_three_stacks (y1 y2 ep da db q1 q2 Sv Vs VsB VsC : ℝ) (hy1 : 0 < y1) (hy2 : 0 < y2) (hep : 0 < ep)
    (hda : 0 < da) (hdb : 0 < db) (eVs : Vs = Sv - (q1 * (y1 + y2) + q2 * y2) / ep)
    (eVsB : VsB = Sv - (q1 * (y1 + da + y2) + q2 * y2) / ep)
    (eVsC : VsC = Sv - (q1 * (y1 + (y2 + db)) + q2 * (y2 + db)) / ep) :
    Vs - y1 * (VsB - Vs) / da - y2 * (VsC - Vs) / db = Sv := by
  subst eVsC eVsB eVs
  field_simp
  ring

end InterfaceChargesAndFlatBandVoltage
